import Mathlib

/-!
# Adiabatic potentials of a hydrogen-bonded X–H stretch

In a hydrogen bond X–H···Y, the X–H stretch is a harmonic oscillator whose angular frequency wb + bs·x depends linearly on the displacement x of the X···Y mode. Thus wb is the frequency at x = 0 and bs is its derivative with respect to x. The X···Y mode is harmonic, with mass Ms and angular frequency Ws; hs is ħ. In the adiabatic separation the X–H quantum number v is conserved, and x moves in the potential

Uᵥ(x) = ½·Ms·Ws²·x² + (v + ½)·hs·(wb + bs·x).

The minima of U₀ and U₁ lie at x₀ = −hs·bs/(2·Ms·Ws²) and x₁ = 3x₀. The variable q = x − x₀ is the displacement from the minimum of U₀. The comments use the dimensionless coupling S = hs·bs²/(2·Ms·Ws³). The variables Ms, Ws, bs, hs, wb and q are taken to be positive.
-/

open Real

namespace AdiabaticPotentialsOfAHydrogenBonded

/-- At a displacement q > 0 from x₀, the v = 0 potential exceeds its value at x₀ by the harmonic energy ½·Ms·Ws²·q². -/
theorem ground_potential_is_harmonic_about_shifted_minimum (Ms Ws bs hs wb q : ℝ) (hMs : 0 < Ms) (hWs : 0 < Ws) (hbs : 0 < bs) (hhs : 0 < hs)
    (hwb : 0 < wb) (hq : 0 < q) :
    Ms * Ws ^ 2 * (q - hs * bs / (2 * Ms * Ws ^ 2)) ^ 2 / 2 + hs * (wb + bs * (q - hs * bs / (2 * Ms * Ws ^ 2))) / 2 - (Ms * Ws ^ 2 * ((-hs) * bs / (2 * Ms * Ws ^ 2)) ^ 2 / 2 + hs * (wb + bs * ((-hs) * bs / (2 * Ms * Ws ^ 2))) / 2) = Ms * Ws ^ 2 * q ^ 2 / 2 := by
  field_simp
  ring

/-- At x = x₀ + q, the X–H angular frequency wb + bs·x equals (wb − S·Ws) + bs·q. -/
theorem stretch_frequency_in_shifted_coordinate (Ms Ws bs hs wb q : ℝ) (hMs : 0 < Ms) (hWs : 0 < Ws) (hbs : 0 < bs) (hhs : 0 < hs)
    (hwb : 0 < wb) (hq : 0 < q) :
    wb + bs * (q - hs * bs / (2 * Ms * Ws ^ 2)) = wb - Ws * hs * bs ^ 2 / (2 * Ms * Ws ^ 3) + bs * q := by
  field_simp
  ring

/-- The v = 1 potential at x₁ and the v = 0 potential at x₀ differ by U₁(x₁) − U₀(x₀) = hs·(wb − 2·S·Ws). -/
theorem energy_gap_between_potential_minima (Ms Ws bs hs wb : ℝ) (hMs : 0 < Ms) (hWs : 0 < Ws) (hbs : 0 < bs) (hhs : 0 < hs)
    (hwb : 0 < wb) :
    Ms * Ws ^ 2 * ((-3) * hs * bs / (2 * Ms * Ws ^ 2)) ^ 2 / 2 + 3 * hs * (wb + bs * ((-3) * hs * bs / (2 * Ms * Ws ^ 2))) / 2 - (Ms * Ws ^ 2 * ((-hs) * bs / (2 * Ms * Ws ^ 2)) ^ 2 / 2 + hs * (wb + bs * ((-hs) * bs / (2 * Ms * Ws ^ 2))) / 2) = hs * (wb - 2 * Ws * hs * bs ^ 2 / (2 * Ms * Ws ^ 3)) := by
  field_simp
  ring

end AdiabaticPotentialsOfAHydrogenBonded
